import Mathlib

/-!
# Stability of a planar freezing front with a speed-dependent partition coefficient

A planar front freezes along z at speed v into a dilute melt (solute fraction C₀, diffusivity D) at uniform temperature, with liquidus slope m<0, capillary constant Γ and kinetic coefficient μ. Units are D/v (length), D/v² (time) and ΔC=C₀(1−k)/k (concentration). A front ripple has wavenumber q and growth rate sig; the concentration ripple decays as exp(−(1+ss)z), with amplitude Asol per unit front amplitude. Diffusion gives sig=ss(ss+1)−q², and the interface temperature condition gives Asol=1−(a·q²+b·sig), where a=Γv/(D|m|ΔC) and b=v/(μ|m|ΔC).

In the first theorem, k is the speed-dependent partition coefficient and bet=v(dk/dv)/(1−k). In the second, k is the equilibrium coefficient in Aziz's trapping law (k+y)/(1+y), where y is front speed divided by diffusive speed. With y taken at the cellular threshold, k²(1+y)/(k+y)² is the ratio of the threshold speed to its value without trapping.
-/

open Real

namespace StabilityOfAPlanarFreezingFront

/-- For positive real q, ss, a, b, bet and k, with sig and Asol given by the diffusion and temperature conditions, the difference between the two sides of the linearised solute balance equals the dispersion expression (a·k−1)q² + (b·k−bet)·sig + ss·(a·q² + b·sig + ss). -/
theorem solute_balance_residual_eq_dispersion_expression (q ss a b bet k sig Asol : ℝ) (hq : 0 < q) (hss : 0 < ss) (ha : 0 < a) (hb : 0 < b)
    (hbet : 0 < bet) (hk : 0 < k) (esig : sig = ss * (ss + 1) - q ^ 2)
    (eAsol : Asol = 1 - (a * q ^ 2 + b * sig)) :
    (1 - k) * (Asol - 1) + (1 - bet) * sig - ((1 + ss) * Asol - 1) = (a * k - 1) * q ^ 2 + (b * k - bet) * sig + ss * (a * q ^ 2 + b * sig + ss) := by
  subst eAsol esig
  ring

/-- For a positive equilibrium partition coefficient k, the threshold ratio k²(1+y)/(k+y)² has derivative −(2−k)/k with respect to the scaled speed y at y = 0. -/
theorem threshold_ratio_slope_at_zero_speed (k : ℝ) (hk : 0 < k) (hne : (k + 0) ^ 2 ≠ 0) :
    deriv (fun y ↦ k ^ 2 * (1 + y) / (k + y) ^ 2) 0 = (-(2 - k)) / k := by
  have hder : HasDerivAt (fun y ↦ k ^ 2 * (1 + y) / (k + y) ^ 2) _ 0 :=
    (((hasDerivAt_id' _).const_add 1).const_mul (k ^ 2)).fun_div (((hasDerivAt_id' _).const_add k).fun_pow 2) (by positivity)
  rw [hder.deriv]
  field_simp
  ring

end StabilityOfAPlanarFreezingFront
